import Mathlib

/-!
# d levels at Γ and X in the fcc nearest-neighbour tight-binding model

Model d band of fcc Ni: five orthonormal orbitals per site, nearest-neighbour two-centre hopping Vs, Vp, Vd (ddσ, ddπ, ddδ), energies measured from the on-site level. A bond along unit vector n has hopping Vs + Ac(n·L)² + Bc(n·L)⁴, with angular momentum L in units of ħ.

Suffixes xy, yz, xx, zz denote orbitals xy, yz, x²−y², 3z²−r². Summed over the four bonds in the plane z=0, (n·L)², (n·L)⁴ and the hopping have, respectively, eigenvalues m2xy (also for x²−y²), m2yz, m2zz; m4xy, m4yz, m4xx, m4zz; sxy, syz, sxx, szz. The other eight bonds' summed hopping has eigenvalues oyz, ozz. W0, W1, W2 are eigenvalues, for |m|=0,1,2, of the sum of the six orderings of L₊L₊L₋L₋; amp = ⟨2|L₊⁴|−2⟩.

G25, G12 are the levels Γ25′, Γ12; X5, X1 are levels at X=(2π/a)(0,0,1), with cube edge a. The expressions for these quantities enter as hypotheses.
-/

open Real

namespace DLevelsAtAndXIn

/-- With the given coefficients Ac and Bc, the polynomial Vs + Ac·m² + Bc·m⁴ equals the π hopping Vp at |m| = 1. -/
theorem bond_polynomial_gives_pi_hopping (Vs Vp Vd Ac Bc : ℝ) (eAc : Ac = ((-15) * Vs + 16 * Vp - Vd) / 12)
    (eBc : Bc = (3 * Vs - 4 * Vp + Vd) / 12) :
    Vs + Ac + Bc = Vp := by
  subst eBc eAc
  ring

/-- With the given coefficients Ac and Bc, the polynomial Vs + Ac·m² + Bc·m⁴ equals the δ hopping Vd at |m| = 2. -/
theorem bond_polynomial_gives_delta_hopping (Vs Vp Vd Ac Bc : ℝ) (eAc : Ac = ((-15) * Vs + 16 * Vp - Vd) / 12)
    (eBc : Bc = (3 * Vs - 4 * Vp + Vd) / 12) :
    Vs + 4 * Ac + 16 * Bc = Vd := by
  subst eBc eAc
  ring

/-- For the xy orbital, the given eigenvalues m2xy and m4xy make the hopping summed over the four bonds in the plane z = 0 equal to 3Vs + Vd. -/
theorem in_plane_hopping_sum_xy (Vs Vp Vd Ac Bc m2xy W2 amp m4xy sxy : ℝ) (eAc : Ac = ((-15) * Vs + 16 * Vp - Vd) / 12)
    (eBc : Bc = (3 * Vs - 4 * Vp + Vd) / 12) (em2xy : m2xy = 2 * (6 - 2 ^ 2))
    (eW2 : W2 = 4 ^ 2 + 4 * 6) (eamp : amp = √(4 * 6 * 6 * 4))
    (em4xy : m4xy = (W2 + amp) / 4) (esxy : sxy = 4 * Vs + m2xy * Ac + m4xy * Bc) :
    sxy = 3 * Vs + Vd := by
  subst esxy em4xy eamp eW2 em2xy eBc eAc
  ring

/-- For the yz orbital, the given eigenvalues m2yz and m4yz make the hopping summed over the four bonds in the plane z = 0 equal to 2Vp + 2Vd. -/
theorem in_plane_hopping_sum_yz (Vs Vp Vd Ac Bc m2yz W1 m4yz syz : ℝ) (eAc : Ac = ((-15) * Vs + 16 * Vp - Vd) / 12)
    (eBc : Bc = (3 * Vs - 4 * Vp + Vd) / 12) (em2yz : m2yz = 2 * (6 - 1 ^ 2))
    (eW1 : W1 = (4 + 6) ^ 2 + 6 * 6) (em4yz : m4yz = W1 / 4)
    (esyz : syz = 4 * Vs + m2yz * Ac + m4yz * Bc) :
    syz = 2 * Vp + 2 * Vd := by
  subst esyz em4yz eW1 em2yz eBc eAc
  ring

/-- For the x²−y² orbital, the given eigenvalues m2xy and m4xx make the hopping summed over the four bonds in the plane z = 0 equal to 4Vp. -/
theorem in_plane_hopping_sum_x2_minus_y2 (Vs Vp Vd Ac Bc m2xy W2 amp m4xx sxx : ℝ) (eAc : Ac = ((-15) * Vs + 16 * Vp - Vd) / 12)
    (eBc : Bc = (3 * Vs - 4 * Vp + Vd) / 12) (em2xy : m2xy = 2 * (6 - 2 ^ 2))
    (eW2 : W2 = 4 ^ 2 + 4 * 6) (eamp : amp = √(4 * 6 * 6 * 4))
    (em4xx : m4xx = (W2 - amp) / 4) (esxx : sxx = 4 * Vs + m2xy * Ac + m4xx * Bc) :
    sxx = 4 * Vp := by
  subst esxx em4xx eamp eW2 em2xy eBc eAc
  ring

/-- For the 3z²−r² orbital, the given eigenvalues m2zz and m4zz make the hopping summed over the four bonds in the plane z = 0 equal to Vs + 3Vd. -/
theorem in_plane_hopping_sum_3z2_minus_r2 (Vs Vp Vd Ac Bc m2zz W0 m4zz szz : ℝ) (eAc : Ac = ((-15) * Vs + 16 * Vp - Vd) / 12)
    (eBc : Bc = (3 * Vs - 4 * Vp + Vd) / 12) (em2zz : m2zz = 2 * (6 - 0 ^ 2))
    (eW0 : W0 = (6 + 6) ^ 2 + 6 * 4 + 6 * 4) (em4zz : m4zz = W0 / 4)
    (eszz : szz = 4 * Vs + m2zz * Ac + m4zz * Bc) :
    szz = Vs + 3 * Vd := by
  subst eszz em4zz eW0 em2zz eBc eAc
  ring

/-- For the yz orbital, the contribution of the four bonds in the plane z = 0 plus the given contribution of the other eight equals Γ25′ = 3Vs + 4Vp + 5Vd. -/
theorem yz_contributions_add_to_gamma25 (Vs Vp Vd G25 Ac Bc oyz m2yz W1 m4yz syz : ℝ) (eG25 : G25 = 3 * Vs + 4 * Vp + 5 * Vd)
    (eAc : Ac = ((-15) * Vs + 16 * Vp - Vd) / 12) (eBc : Bc = (3 * Vs - 4 * Vp + Vd) / 12)
    (eoyz : oyz = 8 * Vs + 14 * Ac + 50 * Bc) (em2yz : m2yz = 2 * (6 - 1 ^ 2))
    (eW1 : W1 = (4 + 6) ^ 2 + 6 * 6) (em4yz : m4yz = W1 / 4)
    (esyz : syz = 4 * Vs + m2yz * Ac + m4yz * Bc) :
    syz + oyz = G25 := by
  subst esyz em4yz eW1 em2yz eoyz eBc eAc eG25
  ring

/-- For the 3z²−r² orbital, the contribution of the four bonds in the plane z = 0 plus the given contribution of the other eight equals Γ12 = (3/2)Vs + 6Vp + (9/2)Vd. -/
theorem zz_contributions_add_to_gamma12 (Vs Vp Vd G12 Ac Bc ozz m2zz W0 m4zz szz : ℝ)
    (eG12 : G12 = 3 * Vs / 2 + 6 * Vp + 9 * Vd / 2)
    (eAc : Ac = ((-15) * Vs + 16 * Vp - Vd) / 12) (eBc : Bc = (3 * Vs - 4 * Vp + Vd) / 12)
    (eozz : ozz = 8 * Vs + 12 * Ac + 30 * Bc) (em2zz : m2zz = 2 * (6 - 0 ^ 2))
    (eW0 : W0 = (6 + 6) ^ 2 + 6 * 4 + 6 * 4) (em4zz : m4zz = W0 / 4)
    (eszz : szz = 4 * Vs + m2zz * Ac + m4zz * Bc) :
    szz + ozz = G12 := by
  subst eszz em4zz eW0 em2zz eozz eBc eAc eG12
  ring

/-- For the yz orbital, the contribution of the four bonds in the plane z = 0 minus the given contribution of the other eight equals X5 = −3Vs − Vd. -/
theorem yz_contributions_differ_by_x5 (Vs Vp Vd X5 Ac Bc oyz m2yz W1 m4yz syz : ℝ) (eX5 : X5 = (-3) * Vs - Vd)
    (eAc : Ac = ((-15) * Vs + 16 * Vp - Vd) / 12) (eBc : Bc = (3 * Vs - 4 * Vp + Vd) / 12)
    (eoyz : oyz = 8 * Vs + 14 * Ac + 50 * Bc) (em2yz : m2yz = 2 * (6 - 1 ^ 2))
    (eW1 : W1 = (4 + 6) ^ 2 + 6 * 6) (em4yz : m4yz = W1 / 4)
    (esyz : syz = 4 * Vs + m2yz * Ac + m4yz * Bc) :
    syz - oyz = X5 := by
  subst esyz em4yz eW1 em2yz eoyz eBc eAc eX5
  ring

/-- For the 3z²−r² orbital, the contribution of the four bonds in the plane z = 0 minus the given contribution of the other eight equals X1 = (1/2)Vs − 6Vp + (3/2)Vd. -/
theorem zz_contributions_differ_by_x1 (Vs Vp Vd X1 Ac Bc ozz m2zz W0 m4zz szz : ℝ) (eX1 : X1 = Vs / 2 - 6 * Vp + 3 * Vd / 2)
    (eAc : Ac = ((-15) * Vs + 16 * Vp - Vd) / 12) (eBc : Bc = (3 * Vs - 4 * Vp + Vd) / 12)
    (eozz : ozz = 8 * Vs + 12 * Ac + 30 * Bc) (em2zz : m2zz = 2 * (6 - 0 ^ 2))
    (eW0 : W0 = (6 + 6) ^ 2 + 6 * 4 + 6 * 4) (em4zz : m4zz = W0 / 4)
    (eszz : szz = 4 * Vs + m2zz * Ac + m4zz * Bc) :
    szz - ozz = X1 := by
  subst eszz em4zz eW0 em2zz eozz eBc eAc eX1
  ring

/-- For the given levels at Γ, the splitting Γ12 − Γ25′ equals −6Bc, where Bc is the coefficient of (n·L)⁴ in the hopping of a bond. -/
theorem gamma_splitting_eq_neg_six_quartic_coefficient (Vs Vp Vd Bc G12 G25 : ℝ) (eBc : Bc = (3 * Vs - 4 * Vp + Vd) / 12)
    (eG12 : G12 = 3 * Vs / 2 + 6 * Vp + 9 * Vd / 2) (eG25 : G25 = 3 * Vs + 4 * Vp + 5 * Vd) :
    G12 - G25 = (-6) * Bc := by
  subst eG25 eG12 eBc
  ring

/-- The given levels at Γ, weighted by their degeneracies 3 and 2, add up to twelve times Vs + 2Vp + 2Vd, the trace of the hopping matrix of one bond. -/
theorem gamma_weighted_sum_eq_twelve_bond_traces (Vs Vp Vd G12 G25 : ℝ) (eG12 : G12 = 3 * Vs / 2 + 6 * Vp + 9 * Vd / 2)
    (eG25 : G25 = 3 * Vs + 4 * Vp + 5 * Vd) :
    3 * G25 + 2 * G12 = 12 * (Vs + 2 * Vp + 2 * Vd) := by
  subst eG25 eG12
  ring

end DLevelsAtAndXIn
